import Mathlib

/-!
# Second-order kinetics with unequal starting concentrations

Reactants A and B are consumed together in a uniform mixture at constant volume and temperature. Reaction events, counted per volume and time, occur at the rate kk·a·b, where kk is the rate constant and a and b are the current concentrations. The starting concentrations are ai for A and bi for B, tt is the time, and x is the extent, the number of events per volume since the start.

With one A and one B consumed per event, the concentrations at time tt are aS and bS. With stoichiometric coefficients ga for A and gb for B, they are aG and bG, and gap = ga·bi − gb·ai.

The last theorem concerns H₂ + I₂ ⇌ 2 HI with no HI at the start. There A is I₂, B is H₂, and Kq is the forward rate constant kk divided by the reverse one, the reverse rate being (kk/Kq)·[HI]².
-/

open Real

namespace SecondOrderKineticsWithUnequalStarting

/-- For one A and one B consumed per event, the ratio b/a divided by its starting value bi/ai equals 1 + (bi − ai)·x / (bi·(ai − x)) at extent x. -/
theorem concentration_ratio_in_terms_of_extent (ai bi x : ℝ) (hai : 0 < ai) (hbi : 0 < bi) (hx : 0 < x) (hne : bi * (ai - x) ≠ 0) :
    ai * (bi - x) / (bi * (ai - x)) = 1 + (bi - ai) * x / (bi * (ai - x)) := by
  grind

/-- For H₂ + I₂ ⇌ 2 HI without HI at the start, the net rate at zero extent times its derivative with respect to the extent there equals −kk²·ai·bi·(ai + bi). This value does not depend on Kq. -/
theorem initial_rate_times_its_extent_derivative (ai bi Kq kk : ℝ) (hai : 0 < ai) (hbi : 0 < bi) (hKq : 0 < Kq) (hkk : 0 < kk) :
    kk * ((ai - 0) * (bi - 0) - 4 * 0 ^ 2 / Kq) * deriv (fun x ↦ kk * ((ai - x) * (bi - x) - 4 * x ^ 2 / Kq)) 0 = (-kk ^ 2) * ai * bi * (ai + bi) := by
  have hder : HasDerivAt (fun x ↦ kk * ((ai - x) * (bi - x) - 4 * x ^ 2 / Kq)) _ 0 :=
    ((((hasDerivAt_id' _).const_sub ai).fun_mul ((hasDerivAt_id' _).const_sub bi)).fun_sub ((((hasDerivAt_id' _).fun_pow 2).const_mul 4).div_const Kq)).const_mul kk
  rw [hder.deriv]
  ring

end SecondOrderKineticsWithUnequalStarting
